import Mathlib

/-!
# Gilbert damping in a ferromagnetic metal: equation of motion, lagging occupations and level width

The unit magnetisation m of a ferromagnetic metal points along axis 3 at the instant considered. b1, b2 are the components of the magnetic field B along axes 1 and 2; v1, v2 are those of dm/dt, which is perpendicular to m. gm is the gyromagnetic ratio γ, al the Gilbert damping α.

For one electron level, m swings by the angle θ = th·cos u, with u = om·t. pp is the derivative ∂ε/∂θ of the level energy, Fq is −∂f/∂ε with the Fermi function f, tau is the relaxation time, and nn is the occupation minus the equilibrium occupation for θ = 0.

s is the intraband share of α before the level width w is multiplied by rho. rr is q²/p² in the model α ∝ p²/w + q²w/(Δ² + w²), with intraband and interband squared matrix elements p², q² and level spacing Δ.
-/

open Real

namespace GilbertDampingInAFerromagneticMetal

/-- The explicit expressions for v1 and v2 in terms of the field satisfy the component along axis 1 of the Landau–Lifshitz–Gilbert equation dm/dt = −γ m × B + α m × dm/dt. -/
theorem llg_first_component_of_explicit_velocity (al gm b1 b2 v1 v2 : ℝ) (hal : 0 < al) (hgm : 0 < gm)
    (ev1 : v1 = gm * (b2 + al * b1) / (1 + al ^ 2))
    (ev2 : v2 = gm * (al * b2 - b1) / (1 + al ^ 2)) :
    v1 = gm * b2 - al * v2 := by
  subst ev2 ev1
  field_simp
  ring

/-- The same expressions satisfy the component of the Landau–Lifshitz–Gilbert equation along axis 2. -/
theorem llg_second_component_of_explicit_velocity (al gm b1 b2 v1 v2 : ℝ) (hal : 0 < al) (hgm : 0 < gm)
    (ev1 : v1 = gm * (b2 + al * b1) / (1 + al ^ 2))
    (ev2 : v2 = gm * (al * b2 - b1) / (1 + al ^ 2)) :
    v2 = (-gm) * b1 + al * v1 := by
  subst ev2 ev1
  field_simp
  ring

/-- For these velocities, B·dm/dt equals (α/γ)|dm/dt|². -/
theorem field_dot_velocity_eq_damping_times_speed_sq (al gm b1 b2 v1 v2 : ℝ) (hal : 0 < al) (hgm : 0 < gm)
    (ev1 : v1 = gm * (b2 + al * b1) / (1 + al ^ 2))
    (ev2 : v2 = gm * (al * b2 - b1) / (1 + al ^ 2)) :
    b1 * v1 + b2 * v2 = al / gm * (v1 ^ 2 + v2 ^ 2) := by
  subst ev2 ev1
  field_simp
  ring

/-- The given oscillating nn obeys the relaxation equation: its time derivative is minus its difference from −Fq·pp·θ, divided by tau. Here −Fq·pp·θ is the first-order shift of the equilibrium occupation at the angle θ. -/
theorem lagging_occupation_satisfies_relaxation_equation (Fq pp th om tau u nn : ℝ) (hFq : 0 < Fq) (hpp : 0 < pp) (hth : 0 < th) (hom : 0 < om)
    (htau : 0 < tau)
    (enn : nn = (-Fq) * pp * th * (cos u + om * tau * sin u) / (1 + om ^ 2 * tau ^ 2)) :
    om * deriv (fun u ↦ (-Fq) * pp * th * (cos u + om * tau * sin u) / (1 + om ^ 2 * tau ^ 2)) u = (-(nn + Fq * pp * th * cos u)) / tau := by
  subst enn
  have hder : HasDerivAt (fun u ↦ (-Fq) * pp * th * (cos u + om * tau * sin u) / (1 + om ^ 2 * tau ^ 2)) _ u :=
    (((hasDerivAt_id' _).cos.fun_add ((hasDerivAt_id' _).sin.const_mul (om * tau))).const_mul ((-Fq) * pp * th)).div_const (1 + om ^ 2 * tau ^ 2)
  rw [hder.deriv]
  field_simp
  ring

/-- If the intraband part of α is divided by rho and the interband part is multiplied by rho, the relative change of α equals (rho − 1)(1 − s − s/rho). -/
theorem relative_damping_change_factorization (s rho : ℝ) (hs : 0 < s) (hrho : 0 < rho) :
    s / rho + (1 - s) * rho - 1 = (rho - 1) * (1 - s - s / rho) := by
  field_simp
  ring

/-- The quadratic (1 + rr)Y² − (rr − 2)Y + 1 = 0, which is the condition dα/dw = 0 written for Y = (w/Δ)², has the discriminant rr(rr − 8). -/
theorem discriminant_for_stationary_level_width (rr : ℝ) (hrr : 0 < rr) :
    (rr - 2) ^ 2 - 4 * (1 + rr) = rr * (rr - 8) := by
  ring

end GilbertDampingInAFerromagneticMetal
